import Mathlib

/-!
# Energy of a uniform spin spiral in a film with Dzyaloshinskii–Moriya interaction

An infinite, perpendicularly magnetised film has the magnetisation direction m = (sin θ, 0, cos θ), with θ depending on x alone. Its energy density is taken to be w = As·θ′² + Ks·sin²θ − Ds·θ′, where θ′ = dθ/dx. Here As > 0 is the exchange stiffness, Ks > 0 the effective anisotropy (including the local demagnetising energy), and Ds > 0 the interfacial Dzyaloshinskii–Moriya (DMI) constant. The uniform perpendicular state has w = 0. For the trial spiral θ = q·x with wave number q, sin²θ averages to 1/2, so the mean energy density is As·q² + Ks/2 − Ds·q. The theorems take this expression as given. The last one evaluates the spiral's energy at Ds = 2√(As·Ks), a wrongly proposed threshold up to which the uniform state would have the lowest energy.
-/

open Real

namespace EnergyOfAUniformSpinSpiral

/-- At q = Ds/(2·As), the derivative with respect to q of the spiral's exchange and anisotropy energy density, As·q² + Ks/2, equals Ds. This is the condition for the mean energy density, which also contains the DMI term −Ds·q, to be stationary in q. -/
theorem spiral_energy_stationary_wave_number (As Ks Ds : ℝ) (hAs : 0 < As) (hKs : 0 < Ks) (hDs : 0 < Ds) :
    deriv (fun q ↦ As * q ^ 2 + Ks / 2) (Ds / (2 * As)) = Ds := by
  have hder : HasDerivAt (fun q ↦ As * q ^ 2 + Ks / 2) _ (Ds / (2 * As)) :=
    (((hasDerivAt_id' _).fun_pow 2).const_mul As).add_const (Ks / 2)
  rw [hder.deriv]
  grind

/-- At the wave number q = Ds/(2·As), the spiral's mean energy density As·q² + Ks/2 − Ds·q equals Ks/2 − Ds²/(4·As). -/
theorem spiral_energy_at_stationary_wave_number (As Ks Ds : ℝ) (hAs : 0 < As) (hKs : 0 < Ks) (hDs : 0 < Ds) :
    As * (Ds / (2 * As)) ^ 2 + Ks / 2 - Ds * (Ds / (2 * As)) = Ks / 2 - Ds ^ 2 / (4 * As) := by
  field_simp
  ring

/-- For the DMI constant Ds = 2√(As·Ks), the spiral's mean energy density Ks/2 − Ds²/(4·As) equals −Ks/2, which is below the zero energy of the uniform state. -/
theorem spiral_energy_at_wrong_threshold_eq_neg_half_anisotropy (As Ks : ℝ) (hAs : 0 < As) (hKs : 0 < Ks) :
    Ks / 2 - (2 * √(As * Ks)) ^ 2 / (4 * As) = (-Ks) / 2 := by
  field_simp
  rw [Real.sq_sqrt (by positivity)]
  ring

end EnergyOfAUniformSpinSpiral
